import Mathlib

/-!
# Sensitivities of the dissociation probability of methane on platinum

A methane molecule trapped intact on a platinum surface either desorbs (rate constant xd) or breaks one C–H bond (rate constant xk), giving a neighbouring pair of CH₃ and H. The pair either recombines to the intact molecule or separates for good (rate constant xs). The equilibrium constant xK of the dissociation step is xk divided by the recombination rate constant, so xk / (xK * xs) is the ratio of the rate constants of recombination and separation. All steps after trapping are first order, the trapping rate and the rate constants do not depend on the coverage, and the surface is in a steady state. The probability that a trapped molecule ends as separated fragments is then 1 / (1 + xd / xk + xd / (xs * xK)). The function differentiated in the theorems is the natural logarithm of this probability.
-/

open Real

namespace SensitivitiesOfTheDissociationProbabilityOf

/-- The derivative of the logarithm of the dissociation probability with respect to ln xk, at fixed equilibrium constant xK, is 1 / (1 + xk / xd + xk / (xK * xs)). This is the degree of rate control of the dissociation step. -/
theorem log_sensitivity_to_dissociation_rate_constant (xd xk xs xK : ℝ) (hxd : 0 < xd) (hxk : 0 < xk) (hxs : 0 < xs) (hxK : 0 < xK) :
    xk * deriv (fun xk ↦ -log (1 + xd / xk + xd / (xs * xK))) xk = 1 / (1 + xk / xd + xk / (xK * xs)) := by
  have hder : HasDerivAt (fun xk ↦ -log (1 + xd / xk + xd / (xs * xK))) _ xk :=
    (((((hasDerivAt_const _ xd).fun_div (hasDerivAt_id' _) (by positivity)).const_add 1).add_const (xd / (xs * xK))).log (by positivity)).fun_neg
  rw [hder.deriv]
  field_simp
  ring

/-- The derivative of the logarithm of the dissociation probability with respect to ln xK, at fixed forward rate constant xk, is the ratio xk / (xK * xs) divided by 1 + xk / xd + xk / (xK * xs). -/
theorem log_sensitivity_to_equilibrium_constant (xd xk xs xK : ℝ) (hxd : 0 < xd) (hxk : 0 < xk) (hxs : 0 < xs) (hxK : 0 < xK) :
    xK * deriv (fun xK ↦ -log (1 + xd / xk + xd / (xs * xK))) xK = xk / (xK * xs) / (1 + xk / xd + xk / (xK * xs)) := by
  have hder : HasDerivAt (fun xK ↦ -log (1 + xd / xk + xd / (xs * xK))) _ xK :=
    ((((hasDerivAt_const _ xd).fun_div ((hasDerivAt_id' _).const_mul xs) (by positivity)).const_add (1 + xd / xk)).log (by positivity)).fun_neg
  rw [hder.deriv]
  field_simp
  ring

end SensitivitiesOfTheDissociationProbabilityOf
